import Mathlib

/-!
# Silicon epitaxy from SiHCl₃: temperature exponent at the crossover and the Damköhler number from two flows

Silicon grows steadily from dilute SiHCl₃ in hydrogen, an ideal gas. Gas transport (coefficient h) and a first-order surface reaction (rate constant k_s) act in series. With Damköhler number Da = k_s/h, the growth rate is G = G_s/(1 + Da) = G_t·Da/(1 + Da), where G_s and G_t are the reaction and transport limits.

The model assumes an Arrhenius k_s with activation energy E, and h ∝ Q^(1/2)·T^(5/4) at fixed pressure, for gas flow Q and temperature T. At fixed pressure, flow and mole fraction, the exponent ∂ln G/∂ln T is the average of the limiting exponents E/(k_B T) − 1 and 1/4, weighted by 1/(1 + Da) and Da/(1 + Da).

In the theorems, ee is E/(k_B T), z is Da at flow Q, and rhom is the rate ratio G(4Q)/G(Q). Quadrupling the flow halves Da.
-/

open Real

namespace SiliconEpitaxyFromSihclTemperatureExponent

/-- At Da = 1, where both weights are 1/2, the weighted average of the reaction-limited temperature exponent ee − 1 and the transport-limited exponent 1/4 equals ee/2 − 3/8. -/
theorem temperature_exponent_at_crossover (ee : ℝ) (hee : 0 < ee) :
    (ee - 1) / (1 + 1) + 1 / (1 + 1) / 4 = ee / 2 - 3 / 8 := by
  ring

/-- If the ratio of the growth rates at flows 4Q and Q is rhom = (1 + z)/(1 + z/2), with z > 0 and rhom ≠ 2, then the Damköhler number at flow Q is z = 2(rhom − 1)/(2 − rhom). -/
theorem damkohler_number_from_growth_rate_ratio (z rhom : ℝ) (hz : 0 < z) (hne : 2 - rhom ≠ 0) (erhom : rhom = (1 + z) / (1 + z / 2)) :
    2 * (rhom - 1) / (2 - rhom) = z := by
  subst erhom
  field_simp
  ring

end SiliconEpitaxyFromSihclTemperatureExponent
